import Mathlib

/-!
# Energy denominators of two-photon absorption for symmetric and antisymmetric photon pairs

An atom goes from a level with J = 0 to a level of equal parity with J = 1 and energy E_f by absorbing two photons in electric-dipole steps through a single intermediate level of energy Eₙ. Energies are counted from the initial level, and the photon energies satisfy ħω₁ + ħω₂ = E_f.

D = Eₙ − E_f/2 is the detuning and d = ħω₁ − ħω₂ is the photon energy difference. The two absorption orders have the energy denominators Eₙ − ħω₁ = D − d/2 and Eₙ − ħω₂ = D + d/2. It is taken as given that the amplitude is proportional to the cross product of the polarisation vectors times the difference of the reciprocal denominators for an exchange-symmetric photon pair, or times their sum for an antisymmetric pair. Both identities assume D > 0, d > 0 and nonzero denominators.
-/

open Real

namespace EnergyDenominatorsOfTwoPhotonAbsorption

/-- The difference of the reciprocal energy denominators of the two absorption orders, which is the energy factor for a symmetric photon pair, equals d/(D² − d²/4). -/
theorem symmetric_pair_energy_factor (D d : ℝ) (hD : 0 < D) (hd : 0 < d) (hne : D - d / 2 ≠ 0) (hne1 : D ^ 2 - d ^ 2 / 4 ≠ 0) :
    1 / (D - d / 2) - 1 / (D + d / 2) = d / (D ^ 2 - d ^ 2 / 4) := by
  grind

/-- The sum of the reciprocal energy denominators of the two absorption orders, which is the energy factor for an antisymmetric photon pair, equals 2D/(D² − d²/4). -/
theorem antisymmetric_pair_energy_factor (D d : ℝ) (hD : 0 < D) (hd : 0 < d) (hne : D - d / 2 ≠ 0) (hne1 : D ^ 2 - d ^ 2 / 4 ≠ 0) :
    1 / (D - d / 2) + 1 / (D + d / 2) = 2 * D / (D ^ 2 - d ^ 2 / 4) := by
  grind

end EnergyDenominatorsOfTwoPhotonAbsorption
